import Mathlib

/-!
# A particle in a right isosceles triangular box: vanishing of the wavefunction on two walls

A spinless particle is confined by impenetrable walls to the triangle 0 < y < x < a, inside which the potential is zero. The legs have length a and lie on the lines y = 0 and x = a; the hypotenuse lies on y = x. A stationary state must vanish on the walls. Subtracting from a state of the square box of side a its mirror image in the diagonal gives

ψ(x, y) = (2/a)·[sin(mπx/a)·sin(nπy/a) − sin(nπx/a)·sin(mπy/a)].

Here x and y are Cartesian coordinates, and m and n are the quantum numbers, integers with m > n ≥ 1 for the states of the triangle. The theorems evaluate ψ at y = x and at y = 0, taking x, a, m and n to be any positive real numbers.
-/

open Real

namespace AParticleInARightIsosceles

/-- The antisymmetrised wavefunction ψ is zero on the line y = x, which contains the hypotenuse of the triangle. -/
theorem wavefunction_vanishes_on_hypotenuse (x a m n : ℝ) (hx : 0 < x) (ha : 0 < a) (hm : 0 < m) (hn : 0 < n) :
    2 / a * (sin (m * π * x / a) * sin (n * π * x / a) - sin (n * π * x / a) * sin (m * π * x / a)) = 0 := by
  ring

/-- The antisymmetrised wavefunction ψ is zero on the leg of the triangle that lies on y = 0. -/
theorem wavefunction_vanishes_on_leg_y_zero (x a m n : ℝ) (hx : 0 < x) (ha : 0 < a) (hm : 0 < m) (hn : 0 < n) :
    2 / a * (sin (m * π * x / a) * sin (n * π * 0 / a) - sin (n * π * x / a) * sin (m * π * 0 / a)) = 0 := by
  norm_num

end AParticleInARightIsosceles
